import Mathlib

/-!
# Thomson scattering by a free electron: the Larmor cross-section and the recoil factor at η = 0

A free, nonrelativistic electron of charge −chg and mass `mass` scatters a plane wave of angular frequency ω. In SI units, perm is the vacuum permittivity, cl the speed of light and rs the classical electron radius. Classically, with linear response and no self-force, the Larmor power divided by the incident intensity is chg⁴/(6π·perm²·mass²·cl⁴).

For a photon scattering from a spinless electron at rest, the golden rule gives the Thomson differential cross-section times the recoil factor s/(1 + η(s − ct)). Here ct is the cosine of the scattering angle, η = ħω/(mass·cl²) < 1, and s is the ratio of final to initial photon frequency. Energy conservation gives s = (2 − η)/(1 − η·ct + √((1 − η·ct)² + η(2 − η))). These expressions are taken as given. In the second theorem, 0 is written in place of η.
-/

open Real

namespace ThomsonScatteringByAFreeElectron

/-- The Larmor power divided by the incident intensity, chg⁴/(6π·perm²·mass²·cl⁴), equals the Thomson cross-section 8π·rs²/3, where rs = chg²/(4π·perm·mass·cl²). -/
theorem larmor_power_over_intensity_eq_thomson_cross_section (chg mass perm cl rs : ℝ) (hchg : 0 < chg) (hmass : 0 < mass) (hperm : 0 < perm)
    (hcl : 0 < cl) (ers : rs = chg ^ 2 / (4 * π * perm * mass * cl ^ 2)) :
    chg ^ 4 / (6 * π * perm ^ 2 * mass ^ 2 * cl ^ 4) = 8 * π * rs ^ 2 / 3 := by
  subst ers
  field_simp
  ring

/-- At η = 0, the recoil factor s/(1 + η(s − ct)), with s the frequency ratio fixed by energy conservation, equals 1 for every scattering angle. -/
theorem recoil_factor_eq_one_at_eta_zero (ct : ℝ)
    (hne : 1 + 0 * ((2 - 0) / (1 - 0 * ct + √((1 - 0 * ct) ^ 2 + 0 * (2 - 0))) - ct) ≠ 0)
    (hne1 : 1 - 0 * ct + √((1 - 0 * ct) ^ 2 + 0 * (2 - 0)) ≠ 0) :
    (2 - 0) / (1 - 0 * ct + √((1 - 0 * ct) ^ 2 + 0 * (2 - 0))) / (1 + 0 * ((2 - 0) / (1 - 0 * ct + √((1 - 0 * ct) ^ 2 + 0 * (2 - 0))) - ct)) = 1 := by
  norm_num

end ThomsonScatteringByAFreeElectron
